import Mathlib

/-!
# Bloch components of two-level ions in a self-induced-transparency pulse

A resonant plane-wave pulse with a slowly varying envelope crosses two-level ions in a lossless, dispersionless host; relaxation is neglected. Here t is time, z position, vel > 0 the pulse velocity, T > 0 the pulse's time parameter, and arg = (t − z/vel)/T. The real Rabi frequency is Om = (2/T) sech(arg). D is an ion's detuning in angular frequency, and fd = 1/(1 + D²T²). The Bloch components are taken as X = 2 fd D T sech(arg), Yb = 2 fd sinh(arg)/cosh²(arg), and the inversion Wb = −1 + 2 fd sech²(arg). The coupling q > 0, proportional to the ion density, multiplies the detuning average of Yb in the field equation. In the derivation, the detuning average of q T² fd equals 1/vel − 1/u, where u is the speed of light in the host.
-/

open Real

namespace BlochComponentsOfTwoLevelIons

/-- At fixed position and detuning, the in-phase component X = 2 fd D T sech(arg) satisfies the Bloch equation ∂X/∂t = −D·Yb. -/
theorem sech_pulse_satisfies_in_phase_bloch_equation (t z D T vel arg fd Yb : ℝ) (hT : 0 < T) (hvel : 0 < vel) (hne : 1 + D ^ 2 * T ^ 2 ≠ 0)
    (earg : arg = (t - z / vel) / T) (efd : fd = 1 / (1 + D ^ 2 * T ^ 2))
    (eYb : Yb = 2 * fd * sinh arg / (cosh arg) ^ 2) :
    deriv (fun t ↦ 2 * (1 / (1 + D ^ 2 * T ^ 2)) * D * T / cosh ((t - z / vel) / T)) t = (-D) * Yb := by
  subst eYb efd earg
  have hder : HasDerivAt (fun t ↦ 2 * (1 / (1 + D ^ 2 * T ^ 2)) * D * T / cosh ((t - z / vel) / T)) _ t :=
    (hasDerivAt_const _ (2 * (1 / (1 + D ^ 2 * T ^ 2)) * D * T)).fun_div (((hasDerivAt_id' _).sub_const (z / vel)).div_const T).cosh (by positivity)
  rw [hder.deriv]
  field_simp
  ring

/-- At fixed position and detuning, the time derivative of the inversion −1 + 2 fd sech²(arg) equals −Om·Yb. -/
theorem sech_pulse_satisfies_inversion_bloch_equation (t z D T vel arg Om fd Yb : ℝ) (hT : 0 < T) (hvel : 0 < vel)
    (hne : 1 + D ^ 2 * T ^ 2 ≠ 0) (earg : arg = (t - z / vel) / T)
    (eOm : Om = 2 / (T * cosh arg)) (efd : fd = 1 / (1 + D ^ 2 * T ^ 2))
    (eYb : Yb = 2 * fd * sinh arg / (cosh arg) ^ 2) :
    deriv (fun t ↦ (-1) + 2 * (1 / (1 + D ^ 2 * T ^ 2)) / (cosh ((t - z / vel) / T)) ^ 2) t = (-Om) * Yb := by
  subst eYb efd eOm earg
  have hder : HasDerivAt (fun t ↦ (-1) + 2 * (1 / (1 + D ^ 2 * T ^ 2)) / (cosh ((t - z / vel) / T)) ^ 2) _ t :=
    ((hasDerivAt_const _ (2 * (1 / (1 + D ^ 2 * T ^ 2)))).fun_div ((((hasDerivAt_id' _).sub_const (z / vel)).div_const T).cosh.fun_pow 2) (by positivity)).const_add (-1)
  rw [hder.deriv]
  field_simp
  ring

/-- For a single detuning, the inversion's rise above its ground-state value −1 is proportional to the squared Rabi frequency: q T² fd · Om²/2 = q (Wb + 1). -/
theorem excitation_proportional_to_rabi_frequency_squared (t z D T vel q arg Om fd Wb : ℝ) (hT : 0 < T) (hvel : 0 < vel) (hq : 0 < q)
    (hne : 1 + D ^ 2 * T ^ 2 ≠ 0) (earg : arg = (t - z / vel) / T)
    (eOm : Om = 2 / (T * cosh arg)) (efd : fd = 1 / (1 + D ^ 2 * T ^ 2))
    (eWb : Wb = (-1) + 2 * fd / (cosh arg) ^ 2) :
    q * T ^ 2 * fd * Om ^ 2 / 2 = q * (Wb + 1) := by
  subst eWb efd eOm earg
  field_simp
  ring

end BlochComponentsOfTwoLevelIons
